import Mathlib

/-!
# Hot-electron differential mobility and overshoot: algebra of the thresholds and the static slope

Electrons of constant mass m and charge magnitude q drift at velocity v in a uniform channel under a field F. Their momentum relaxes at a rate ν(E) that depends only on the mean kinetic energy E, and their energy relaxes towards the lattice-equilibrium value E_L at a constant rate g. A small change of field is applied to a steady state. There, r = ν/g and b = (m v²/g) dν/dE. The linearised balances have the characteristic polynomial s² + (1 + r)s + r(1 + b), with s in units of g.

The last theorem assumes ν = ν_L E/E_L, with low-field mobility μ_L = q/(m ν_L). In it, f = F √(q μ_L/(g E_L)) is the scaled field, xx = E/E_L, and bx is the value of b for this scattering law.
-/

open Real

namespace HotElectronDifferentialMobilityAndOvershoot

/-- At s = −(1 − b), the zero of the differential mobility's numerator, the characteristic polynomial equals b(b − (1 − 2r)). -/
theorem characteristic_polynomial_at_mobility_zero (r b : ℝ) (hr : 0 < r) (hb : 0 < b) :
    (1 - b) ^ 2 - (1 + r) * (1 - b) + r * (1 + b) = b * (b - (1 - 2 * r)) := by
  ring

/-- The value of b at which the characteristic polynomial has a double root, (1 − r)²/(4r), minus the bound 1 − 2r equals (1 − 3r)²/(4r). -/
theorem double_root_threshold_sub_one_sub_two_r (r : ℝ) (hr : 0 < r) :
    (1 - r) ^ 2 / (4 * r) - (1 - 2 * r) = (1 - 3 * r) ^ 2 / (4 * r) := by
  field_simp
  ring

/-- The double-root value of b, (1 − r)²/(4r), minus the bound (1 − r)/2, at which 1 − b equals the mean decay rate (1 + r)/2, is (1 − r)(1 − 3r)/(4r). -/
theorem double_root_threshold_sub_mean_root_bound (r : ℝ) (hr : 0 < r) :
    (1 - r) ^ 2 / (4 * r) - (1 - r) / 2 = (1 - r) * (1 - 3 * r) / (4 * r) := by
  field_simp
  ring

/-- For a scattering rate proportional to the mean energy, the derivative of the scaled steady drift velocity f/xx with respect to the scaled field f is (1/xx)(1 − bx)/(1 + bx). This is the static differential mobility in units of μ_L. -/
theorem static_differential_mobility_of_linear_scattering_law (f xx bx : ℝ) (hf : 0 < f) (hne : 1 + bx ≠ 0) (exx : xx = (1 + √(1 + 4 * f ^ 2)) / 2)
    (ebx : bx = 1 - 1 / xx) :
    deriv (fun f ↦ f / ((1 + √(1 + 4 * f ^ 2)) / 2)) f = 1 / xx * (1 - bx) / (1 + bx) := by
  subst ebx exx
  have hder : HasDerivAt (fun f ↦ f / ((1 + √(1 + 4 * f ^ 2)) / 2)) _ f :=
    (hasDerivAt_id' _).fun_div (((((((hasDerivAt_id' _).fun_pow 2).const_mul 4).const_add 1).sqrt (by positivity)).const_add 1).div_const 2) (by positivity)
  rw [hder.deriv]
  grind

end HotElectronDifferentialMobilityAndOvershoot
